import Mathlib

/-!
# Step response of an underdamped transistor gate loop

The gate loop of a GaN power transistor and its driver is modelled as a resistance R, an inductance L and a constant gate capacitance C in series. At time zero an ideal voltage step from 0 to V_d is applied, with the capacitance uncharged and no current flowing. The gate voltage is the voltage across C, and it is expressed here in units of V_d.

The symbol t is the time divided by √(LC), z = (R/2)√(C/L) is the damping ratio, and w = √(1 − z²) is the angular frequency of the ringing multiplied by √(LC). The loop is underdamped, 0 < z < 1. The formula for the gate voltage as a function of t is taken as given.
-/

open Real

namespace StepResponseOfAnUnderdampedTransistor

/-- The formula for the underdamped gate voltage gives zero at time zero. -/
theorem gate_voltage_at_time_zero (z : ℝ) (hz : 0 < z) (hne : √(1 - z ^ 2) ≠ 0) :
    1 - exp ((-z) * 0) * (cos (√(1 - z ^ 2) * 0) + z / √(1 - z ^ 2) * sin (√(1 - z ^ 2) * 0)) = 0 := by
  norm_num

/-- At every positive time, the derivative of the underdamped gate voltage with respect to t is the damped sine exp(−z t) sin(w t) / w. -/
theorem deriv_gate_voltage_eq_damped_sine (t z w : ℝ) (ht : 0 < t) (hz : 0 < z) (hne : √(1 - z ^ 2) ≠ 0) (hne1 : w ≠ 0)
    (ew : w = √(1 - z ^ 2)) :
    deriv (fun t ↦ 1 - exp ((-z) * t) * (cos (√(1 - z ^ 2) * t) + z / √(1 - z ^ 2) * sin (√(1 - z ^ 2) * t))) t = exp ((-z) * t) * sin (w * t) / w := by
  subst ew
  have hder : HasDerivAt (fun t ↦ 1 - exp ((-z) * t) * (cos (√(1 - z ^ 2) * t) + z / √(1 - z ^ 2) * sin (√(1 - z ^ 2) * t))) _ t :=
    (((hasDerivAt_id' _).const_mul (-z)).exp.fun_mul (((hasDerivAt_id' _).const_mul (√(1 - z ^ 2))).cos.fun_add (((hasDerivAt_id' _).const_mul (√(1 - z ^ 2))).sin.const_mul (z / √(1 - z ^ 2))))).const_sub 1
  rw [hder.deriv]
  grind

end StepResponseOfAnUnderdampedTransistor
